import Mathlib

/-!
# Cation inversion in a spinel: reference energy and end-member energies

In a spinel AB₂O₄ with divalent A and trivalent B, x is the amount of B on tetrahedral sites per formula unit: (A₁₋ₓBₓ)[AₓB₂₋ₓ]O₄. Cations are distributed at random within each of two independent sublattices. gAA, gAB, gBA and gBB are the molar Gibbs energies of the end members (i)[j]₂O₄, tetrahedral species first. Gref is their average over this distribution, without the configurational entropy term. Its coefficients are aS = gAA/2 + gBB − 3gAB/2 for x and bS = (gAB + gBA − gAA − gBB)/2 for x². The end members AA, AB, BA and BB have charges −2, 0, −1 and +1 per formula unit. c0 is a molar energy added to all four end-member energies, and phi is a molar energy that is multiplied by the charge of each end member and added as well.
-/

open Real

namespace CationInversionInASpinelReference

/-- The reference energy, averaged over the four end members with their site-fraction weights, equals gAB + aS·x + bS·x². -/
theorem reference_energy_quadratic_in_inversion (x gAA gAB gBA gBB Gref aS bS : ℝ) (hx : 0 < x)
    (eGref : Gref = (1 - x) * (x / 2) * gAA + (1 - x) * (1 - x / 2) * gAB + x ^ 2 / 2 * gBA + x * (1 - x / 2) * gBB)
    (eaS : aS = gAA / 2 + gBB - 3 * gAB / 2) (ebS : bS = (gAB + gBA - gAA - gBB) / 2) :
    Gref = gAB + aS * x + bS * x ^ 2 := by
  subst ebS eaS eGref
  ring

/-- The sum aS + bS equals (gBA + gBB)/2 − gAB, the reference energy of the inverse spinel (x = 1) minus that of the normal spinel (x = 0). -/
theorem normal_to_inverse_reference_energy_change (gAA gAB gBA gBB aS bS : ℝ) (eaS : aS = gAA / 2 + gBB - 3 * gAB / 2)
    (ebS : bS = (gAB + gBA - gAA - gBB) / 2) :
    aS + bS = (gBA + gBB) / 2 - gAB := by
  subst ebS eaS
  ring

/-- The terms 2/x + 1/(1 − x), which occur in the x-derivative of ln(x²/((1 − x)(2 − x))), equal the constant (1 + √2)² plus the square of √2(1 − x) − x divided by x(1 − x). -/
theorem inversion_curvature_terms_as_constant_plus_square (x : ℝ) (hx : 0 < x) (hne : 1 - x ≠ 0) (hne1 : x * (1 - x) ≠ 0) :
    2 / x + 1 / (1 - x) = (1 + √2) ^ 2 + (√2 * (1 - x) - x) ^ 2 / (x * (1 - x)) := by
  grind

/-- The coefficient aS keeps its value when each end-member energy is shifted by a common amount c0 and by phi times the charge of the end member. -/
theorem linear_coefficient_invariant_under_energy_and_charge_shift (gAA gAB gBB phi c0 aS : ℝ) (eaS : aS = gAA / 2 + gBB - 3 * gAB / 2) :
    (gAA + c0 - 2 * phi) / 2 + (gBB + c0 + phi) - 3 * (gAB + c0) / 2 = aS := by
  subst eaS
  ring

/-- The coefficient bS keeps its value when each end-member energy is shifted by a common amount c0 and by phi times the charge of the end member. -/
theorem quadratic_coefficient_invariant_under_energy_and_charge_shift (gAA gAB gBA gBB phi c0 bS : ℝ) (ebS : bS = (gAB + gBA - gAA - gBB) / 2) :
    (gAB + c0 + (gBA + c0 - phi) - (gAA + c0 - 2 * phi) - (gBB + c0 + phi)) / 2 = bS := by
  subst ebS
  ring

end CationInversionInASpinelReference
